import Mathlib

/-!
# Charge and quasi-Fermi potential in a silicon pillar transistor

A gate surrounds a silicon pillar of radius R. Electrons are its only charge and follow Boltzmann statistics. Their quasi-Fermi potential V is constant along the radius, the axial second derivative of the potential is neglected, and the insulator carries no fixed charge.

Q is the magnitude of the electron charge per area of side wall, θ = kT/q the thermal voltage, ε the permittivity of silicon, and Q₀ = 4εθ/R. At distance r from the axis, x = r/R. Both u and w stand for Q/Q₀, u in a fixed cross-section and w as a variable along the channel. The magnitude of the charge per length inside radius r, divided by 8πεθ, is y = u x²/(1 + u − u x²).

With C the insulator capacitance per area of side wall, g = Q₀/(Cθ). At fixed gate voltage, V/θ is −g w − log(w(1 + w)) plus a constant.
-/

open Real

namespace ChargeAndQuasiFermiPotentialIn

/-- The scaled enclosed charge y satisfies the radial equation x dy/dx = 2y(1 + y). -/
theorem enclosed_charge_satisfies_radial_equation (x u : ℝ) (hx : 0 < x) (hu : 0 < u) (hne : 1 + u - u * x ^ 2 ≠ 0) :
    x * deriv (fun x ↦ u * x ^ 2 / (1 + u - u * x ^ 2)) x = 2 * (u * x ^ 2 / (1 + u - u * x ^ 2)) * (1 + u * x ^ 2 / (1 + u - u * x ^ 2)) := by
  have hder : HasDerivAt (fun x ↦ u * x ^ 2 / (1 + u - u * x ^ 2)) _ x :=
    (((hasDerivAt_id' _).fun_pow 2).const_mul u).fun_div ((((hasDerivAt_id' _).fun_pow 2).const_mul u).const_sub (1 + u)) hne
  rw [hder.deriv]
  grind

/-- At fixed gate voltage, the scaled charge w times the rate at which V/θ falls with w equals g w + 1 + w/(1 + w). -/
theorem charge_times_quasi_fermi_potential_slope (w g : ℝ) (hw : 0 < w) (hg : 0 < g) :
    (-w) * deriv (fun w ↦ (-g) * w - log (w * (1 + w))) w = g * w + 1 + w / (1 + w) := by
  have hder : HasDerivAt (fun w ↦ (-g) * w - log (w * (1 + w))) _ w :=
    ((hasDerivAt_id' _).const_mul (-g)).fun_sub (((hasDerivAt_id' _).fun_mul ((hasDerivAt_id' _).const_add 1)).log (by positivity))
  rw [hder.deriv]
  field_simp
  ring

end ChargeAndQuasiFermiPotentialIn
